import Mathlib

/-!
# Sensitivity of a bipolar transistor's collector and base currents to emitter width error

An npn transistor operates forward-active at low injection and fixed temperature, with a uniformly doped base. Its collector and base currents are modelled as I_C = w·exp(u)·K/Q and I_B = w·exp(u)·(J + Rr/Q). Here u = qV_BE/(k_B·T) is the reduced base–emitter voltage, K is a constant, and Rr is the base recombination coefficient, inversely proportional to the lifetime.

The base doping charge per area is Q = Q0·exp(p1) and the hole-injection coefficient is J = J0·exp(p2), where Q0 and J0 are nominal values and p1 and p2 are logarithmic process deviations. The emitter width is w = w_d + Δw = w0·(1/g + p3), where w_d is the drawn width, Δw the width error, w0 a reference width, g = w0/w_d and p3 = Δw/w0. The quantities g, K, Rr, J0, Q0 and w0 are positive.
-/

open Real

namespace SensitivityOfABipolarTransistorS

/-- The derivative of ln I_C with respect to the normalized width error p3, taken at p3 = 0, equals g, the ratio of reference width to drawn width. This holds for any bias u and base-charge deviation p1. -/
theorem log_collector_current_width_sensitivity (p1 u g K Q0 w0 : ℝ) (hg : 0 < g) (hK : 0 < K) (hQ0 : 0 < Q0) (hw0 : 0 < w0) :
    deriv (fun p3 ↦ log (K * w0 * (1 / g + p3) * exp u / (Q0 * exp p1))) 0 = g := by
  have hder : HasDerivAt (fun p3 ↦ log (K * w0 * (1 / g + p3) * exp u / (Q0 * exp p1))) _ 0 :=
    (((((hasDerivAt_id' _).const_add (1 / g)).const_mul (K * w0)).mul_const (exp u)).div_const (Q0 * exp p1)).log (by positivity)
  rw [hder.deriv]
  field_simp
  ring

/-- The derivative of ln I_B with respect to the normalized width error p3, taken at p3 = 0, equals g. This holds for any bias u, base-charge deviation p1 and hole-injection deviation p2. -/
theorem log_base_current_width_sensitivity (p1 p2 u g Rr J0 Q0 w0 : ℝ) (hg : 0 < g) (hRr : 0 < Rr) (hJ0 : 0 < J0) (hQ0 : 0 < Q0)
    (hw0 : 0 < w0) :
    deriv (fun p3 ↦ log (w0 * (1 / g + p3) * exp u * (J0 * exp p2 + Rr / (Q0 * exp p1)))) 0 = g := by
  have hder : HasDerivAt (fun p3 ↦ log (w0 * (1 / g + p3) * exp u * (J0 * exp p2 + Rr / (Q0 * exp p1)))) _ 0 :=
    (((((hasDerivAt_id' _).const_add (1 / g)).const_mul w0).mul_const (exp u)).mul_const (J0 * exp p2 + Rr / (Q0 * exp p1))).log (by positivity)
  rw [hder.deriv]
  field_simp
  ring

end SensitivityOfABipolarTransistorS
